import Mathlib

/-!
# Bounce actions for kink-pair nucleation on a driven string

An undamped string, driven by a stress, escapes from one valley of a sinusoidal pinning potential. At zero temperature the semiclassical rate is proportional to exp(−B), with ħB the Euclidean bounce action.

At weak drive the bounce is a region of the (x, cτ) plane, large compared with the kink width (c is the wave speed, τ imaginary time). Then ħcB = Es·perimeter − fs·area, where Es is the kink energy and fs the energy released per unit length by advancing one period.

Near the Peierls stress the potential is approximated by a cubic, and B is proportional to I₂ = ∫d²Z [(∇ψ)²/2 + ψ²/2 − ψ³/3], with rescaled displacement ψ and coordinates Z. The trial function ψ = ν·q(|Z|/lam) has amplitude ν, length scale lam and fixed positive shape q. Gs, Ns and Cs are the plane integrals of (∇q)², q² and q³ at lam = 1.
-/

open Real

namespace BounceActionsForKinkPairNucleation

/-- For positive Es and fs, the weak-drive expression 2πR·Es − πR²·fs for ħcB of a circle equals π·Es²/fs at the radius R = Es/fs. -/
theorem circular_bounce_action_at_critical_radius (Es fs : ℝ) (hEs : 0 < Es) (hfs : 0 < fs) :
    2 * π * (Es / fs) * Es - π * (Es / fs) ^ 2 * fs = π * Es ^ 2 / fs := by
  field_simp
  ring

/-- For positive Gs, Ns and Cs and the amplitude ν = 3Ns/(2Cs), the trial value ν²Gs/2 + lam²(ν²Ns/2 − ν³Cs/3) of I₂ equals 9Gs·Ns²/(8Cs²) for every positive length scale lam. -/
theorem cubic_trial_action_at_scale_independent_amplitude (lam Gs Ns Cs : ℝ) (hlam : 0 < lam) (hGs : 0 < Gs) (hNs : 0 < Ns) (hCs : 0 < Cs) :
    (3 * Ns / (2 * Cs)) ^ 2 * Gs / 2 + lam ^ 2 * ((3 * Ns / (2 * Cs)) ^ 2 * Ns / 2 - (3 * Ns / (2 * Cs)) ^ 3 * Cs / 3) = 9 * Gs * Ns ^ 2 / (8 * Cs ^ 2) := by
  field_simp
  ring

end BounceActionsForKinkPairNucleation
